import Mathlib

/-!
# Measuring light with binary microcells: likelihood and error as functions of occupancy

A Poisson light pulse falls on an array of n binary microcells, a model of a silicon photomultiplier. Photons are detected independently and uniformly over the cells. A cell fires once if it receives any detection, and there are no dark counts, cross-talk or afterpulses.

The occupancy a is the mean number of detections per cell. A cell fires with probability p = 1 − exp(−a) and stays unfired with probability q = exp(−a), so the number kf of fired cells is binomial. Both n and kf are treated as real numbers. The symbol x stands for the odds that a cell fires, p/q = exp(a) − 1.

The occupancy is estimated as â = −ln(1 − kf/n), or ln(2n) if all cells fire. For large n its relative error is ε = √((exp(a) − 1)/n)/a.
-/

open Real

namespace MeasuringLightWithBinaryMicrocellsLikelihood

/-- The log-likelihood of kf fired cells, kf·ln p − (n − kf)·a without the binomial coefficient, has derivative (kf − n·p)/p with respect to the occupancy a. -/
theorem log_likelihood_derivative_in_occupancy (a n kf : ℝ) (ha : 0 < a) (hn : 0 < n) (hkf : 0 < kf) (hne : 1 - exp (-a) ≠ 0) :
    deriv (fun a ↦ kf * log (1 - exp (-a)) - (n - kf) * a) a = (kf - n * (1 - exp (-a))) / (1 - exp (-a)) := by
  have hder : HasDerivAt (fun a ↦ kf * log (1 - exp (-a)) - (n - kf) * a) _ a :=
    ((((hasDerivAt_id' _).fun_neg.exp.const_sub 1).log hne).const_mul kf).fun_sub ((hasDerivAt_id' _).const_mul (n - kf))
  rw [hder.deriv]
  field_simp
  ring

/-- For a > 0, the scaled squared relative error n·ε² = (exp(a) − 1)/a² has derivative (exp(a)/a³)·(a − 2p) with respect to a. -/
theorem scaled_squared_relative_error_derivative (a : ℝ) (ha : 0 < a) :
    deriv (fun a ↦ (exp a - 1) / a ^ 2) a = exp a / a ^ 3 * (a - 2 * (1 - exp (-a))) := by
  have hder : HasDerivAt (fun a ↦ (exp a - 1) / a ^ 2) _ a :=
    ((hasDerivAt_id' _).exp.sub_const 1).fun_div ((hasDerivAt_id' _).fun_pow 2) (by positivity)
  rw [hder.deriv]
  simp only [Real.exp_add, Real.exp_sub, Real.exp_neg]
  field_simp
  ring

/-- Applying a·d/da to a/(2p) − 1, the expression for the logarithmic slope d ln ε/d ln a of the relative error, gives a/(2p) − a²q/(2p²). -/
theorem derivative_of_error_log_slope_in_log_occupancy (a : ℝ) (ha : 0 < a) (hne : 2 * (1 - exp (-a)) ≠ 0) (hne1 : 2 * (1 - exp (-a)) ^ 2 ≠ 0) :
    a * deriv (fun a ↦ a / (2 * (1 - exp (-a))) - 1) a = a / (2 * (1 - exp (-a))) - a ^ 2 * exp (-a) / (2 * (1 - exp (-a)) ^ 2) := by
  have hder : HasDerivAt (fun a ↦ a / (2 * (1 - exp (-a))) - 1) _ a :=
    ((hasDerivAt_id' _).fun_div (((hasDerivAt_id' _).fun_neg.exp.const_sub 1).const_mul 2) hne).sub_const 1
  rw [hder.deriv]
  field_simp

/-- The terms x/n − x(x − 1)/n² + 11x²/(4n²), which form the expansion of the mean square error of â through order 1/n², sum to the leading term x/n times the factor 1 + (4 + 7x)/(4n). -/
theorem mean_square_error_terms_factorization (x n : ℝ) (hx : 0 < x) (hn : 0 < n) :
    x / n - x * (x - 1) / n ^ 2 + 11 * x ^ 2 / (4 * n ^ 2) = x / n * (1 + (4 + 7 * x) / (4 * n)) := by
  ring

end MeasuringLightWithBinaryMicrocellsLikelihood
